import Mathlib

/-!
# Parametrized cone of gate-insensitive field directions for a hole qubit

A hole spin qubit in a planar Ge well has the splitting E = μ_B·B·|g b|, with g the real 3×3 g-matrix and b the unit vector of the magnetic field. With G = gᵀg, E is insensitive to first order to the voltage V of gate 1 when bᵀ(dG/dV)b = 0, and to the voltage V₂ of gate 2 when bᵀ(dG/dV₂)b = 0.

The eigenvalues of dG/dV, up to a common sign, are taken as λ₁, λ₂ > 0 > λ₃, and n₁, n₂, n₃ are the components of b along the eigenvectors. Up to a common factor, uu, vv and ww are √λ₁·n₁, √λ₂·n₂ and √|λ₃|·n₃. The real number t labels a direction. In these variables the form of gate 2 has the coefficients k1 (of uu²), k2 (of ww²), k3 (of vv²), 2·k4 (of uu·ww), 2·k5 (of uu·vv) and 2·k6 (of vv·ww).
-/

open Real

namespace ParametrizedConeOfGateInsensitiveField

/-- For every real t, the direction with scaled components uu = 1 − t², vv = 2t and ww = 1 + t² lies on the cone uu² + vv² = ww² of field directions insensitive to gate 1. -/
theorem parametrized_direction_lies_on_insensitive_cone (t uu vv ww : ℝ) (euu : uu = 1 - t ^ 2) (evv : vv = 2 * t) (eww : ww = 1 + t ^ 2) :
    uu ^ 2 + vv ^ 2 = ww ^ 2 := by
  subst eww evv euu
  ring

/-- On the parametrized directions of the gate 1 cone, the quadratic form of gate 2 equals a polynomial in t of degree at most four, with coefficients fixed by k1 to k6. -/
theorem second_gate_form_on_cone_eq_polynomial (t k1 k2 k3 k4 k5 k6 uu vv ww : ℝ) (euu : uu = 1 - t ^ 2) (evv : vv = 2 * t)
    (eww : ww = 1 + t ^ 2) :
    k1 * uu ^ 2 + k2 * ww ^ 2 + k3 * vv ^ 2 + 2 * k4 * uu * ww + 2 * k5 * uu * vv + 2 * k6 * vv * ww = (k1 + k2 - 2 * k4) * t ^ 4 + 4 * (k6 - k5) * t ^ 3 + (2 * k2 - 2 * k1 + 4 * k3) * t ^ 2 + 4 * (k5 + k6) * t + (k1 + k2 + 2 * k4) := by
  subst eww evv euu
  ring

end ParametrizedConeOfGateInsensitiveField
